import Mathlib

/-!
# Sensitivity of the equilibrium silicon content of a Si–H–Cl gas to free-energy errors

An ideal Si–H–Cl gas is in equilibrium with solid silicon at fixed temperature, H₂ pressure and total chlorine pressure. Pressures are in atm; xs is the HCl pressure. The one-silicon species with n=0,…,4 chlorine atoms have summed pressures q0,…,q4, with qn=kn·exp(−ern)·xsⁿ. Here k0,…,k4 are summed constants of formation from Si, HCl and H₂, including the H₂-pressure factors, and er0,…,er4 are errors of the formation free energies divided by RT.

Ss=Σqn is the gas silicon pressure, Ns=Σn·qn the silicon-bound chlorine pressure, and Ds=xs+Σn²·qn the derivative of the total chlorine pressure with respect to ln(xs). To first order, chlorine conservation multiplies each direct shift −qn·ern of Ss by the factor fₙ=1−n·Ns/Ds.

When SiCl₂ is the only silicon species, pq is its pressure, kap its formation constant divided by the H₂ pressure, Ct the total chlorine pressure, and Ws=√(1+8·kap·Ct).
-/

open Real

namespace SensitivityOfTheEquilibriumSiliconContent

/-- For a species with two chlorine atoms, such as SiCl₂, the factor f₂ = 1 − 2·Ns/Ds satisfies Ds·f₂ = xs − q1 + 3·q3 + 8·q4. -/
theorem dichloro_factor_in_partial_pressures (xs k1 k2 k3 k4 er1 er2 er3 er4 q1 q2 q3 q4 Ds Ns : ℝ) (hxs : 0 < xs) (hk1 : 0 < k1)
    (hk2 : 0 < k2) (hk3 : 0 < k3) (hk4 : 0 < k4) (eq1 : q1 = k1 * exp (-er1) * xs)
    (eq2 : q2 = k2 * exp (-er2) * xs ^ 2) (eq3 : q3 = k3 * exp (-er3) * xs ^ 3)
    (eq4 : q4 = k4 * exp (-er4) * xs ^ 4) (eDs : Ds = xs + q1 + 4 * q2 + 9 * q3 + 16 * q4)
    (eNs : Ns = q1 + 2 * q2 + 3 * q3 + 4 * q4) :
    Ds * (1 - 2 * Ns / Ds) = xs - q1 + 3 * q3 + 8 * q4 := by
  subst eNs eDs eq4 eq3 eq2 eq1
  field_simp
  ring

/-- For SiCl₄, the factor f₄ = 1 − 4·Ns/Ds satisfies Ds·f₄ = xs − 3·q1 − 4·q2 − 3·q3. -/
theorem tetrachloro_factor_in_partial_pressures (xs k1 k2 k3 k4 er1 er2 er3 er4 q1 q2 q3 q4 Ds Ns : ℝ) (hxs : 0 < xs) (hk1 : 0 < k1)
    (hk2 : 0 < k2) (hk3 : 0 < k3) (hk4 : 0 < k4) (eq1 : q1 = k1 * exp (-er1) * xs)
    (eq2 : q2 = k2 * exp (-er2) * xs ^ 2) (eq3 : q3 = k3 * exp (-er3) * xs ^ 3)
    (eq4 : q4 = k4 * exp (-er4) * xs ^ 4) (eDs : Ds = xs + q1 + 4 * q2 + 9 * q3 + 16 * q4)
    (eNs : Ns = q1 + 2 * q2 + 3 * q3 + 4 * q4) :
    Ds * (1 - 4 * Ns / Ds) = xs - 3 * q1 - 4 * q2 - 3 * q3 := by
  subst eNs eDs eq4 eq3 eq2 eq1
  field_simp
  ring

/-- The factors fₙ, weighted by the pressures qn and summed over n = 0,…,4, give Ss − Ns²/Ds. -/
theorem pressure_weighted_sum_of_factors (xs k0 k1 k2 k3 k4 er0 er1 er2 er3 er4 q1 q2 q3 q4 Ds Ns q0 Ss : ℝ) (hxs : 0 < xs)
    (hk0 : 0 < k0) (hk1 : 0 < k1) (hk2 : 0 < k2) (hk3 : 0 < k3) (hk4 : 0 < k4)
    (eq1 : q1 = k1 * exp (-er1) * xs) (eq2 : q2 = k2 * exp (-er2) * xs ^ 2)
    (eq3 : q3 = k3 * exp (-er3) * xs ^ 3) (eq4 : q4 = k4 * exp (-er4) * xs ^ 4)
    (eDs : Ds = xs + q1 + 4 * q2 + 9 * q3 + 16 * q4)
    (eNs : Ns = q1 + 2 * q2 + 3 * q3 + 4 * q4) (eq0 : q0 = k0 * exp (-er0))
    (eSs : Ss = q0 + q1 + q2 + q3 + q4) :
    q0 + q1 * (1 - Ns / Ds) + q2 * (1 - 2 * Ns / Ds) + q3 * (1 - 3 * Ns / Ds) + q4 * (1 - 4 * Ns / Ds) = Ss - Ns ^ 2 / Ds := by
  subst eSs eq0 eNs eDs eq4 eq3 eq2 eq1
  ring

/-- The factors fₙ, weighted by the bound chlorine pressures n·qn and summed over n = 1,…,4, give Ns·xs/Ds. -/
theorem chlorine_weighted_sum_of_factors (xs k1 k2 k3 k4 er1 er2 er3 er4 q1 q2 q3 q4 Ds Ns : ℝ) (hxs : 0 < xs) (hk1 : 0 < k1)
    (hk2 : 0 < k2) (hk3 : 0 < k3) (hk4 : 0 < k4) (eq1 : q1 = k1 * exp (-er1) * xs)
    (eq2 : q2 = k2 * exp (-er2) * xs ^ 2) (eq3 : q3 = k3 * exp (-er3) * xs ^ 3)
    (eq4 : q4 = k4 * exp (-er4) * xs ^ 4) (eDs : Ds = xs + q1 + 4 * q2 + 9 * q3 + 16 * q4)
    (eNs : Ns = q1 + 2 * q2 + 3 * q3 + 4 * q4) :
    q1 * (1 - Ns / Ds) + 2 * q2 * (1 - 2 * Ns / Ds) + 3 * q3 * (1 - 3 * Ns / Ds) + 4 * q4 * (1 - 4 * Ns / Ds) = Ns * xs / Ds := by
  subst eNs eDs eq4 eq3 eq2 eq1
  field_simp
  ring

/-- With SiCl₂ as the only silicon species, its closed-form pressure pq = (Ct/2)·(Ws − 1)/(Ws + 1) has the logarithmic derivative (kap/pq)·d(pq)/d(kap) = 1/Ws at fixed total chlorine pressure Ct. -/
theorem log_derivative_of_sole_sicl2_pressure (kap Ct Ws pq : ℝ) (hkap : 0 < kap) (hCt : 0 < Ct) (hne : pq ≠ 0)
    (eWs : Ws = √(1 + 8 * kap * Ct)) (epq : pq = Ct / 2 * (Ws - 1) / (Ws + 1)) :
    kap * deriv (fun kap ↦ Ct / 2 * (√(1 + 8 * kap * Ct) - 1) / (√(1 + 8 * kap * Ct) + 1)) kap / pq = 1 / Ws := by
  subst epq eWs
  have hder : HasDerivAt (fun kap ↦ Ct / 2 * (√(1 + 8 * kap * Ct) - 1) / (√(1 + 8 * kap * Ct) + 1)) _ kap :=
    (((((((hasDerivAt_id' _).const_mul 8).mul_const Ct).const_add 1).sqrt (by positivity)).sub_const 1).const_mul (Ct / 2)).fun_div ((((((hasDerivAt_id' _).const_mul 8).mul_const Ct).const_add 1).sqrt (by positivity)).add_const 1) (by positivity)
  rw [hder.deriv]
  grind

end SensitivityOfTheEquilibriumSiliconContent
